import Mathlib

/-!
# Oxidation rate of a miscut silicon interface from a Lorentz change of variables

A sharp Si/SiO₂ interface advances layer by layer. All step and island edges move at constant speed v, islands nucleate randomly at a uniform rate, and a steady state is assumed with large-scale depth z = Rt − x tan θ + constant. Here R is the oxidation rate, θ the miscut angle, t time and x position along the direction of step travel. Rz is the oxidation rate without miscut.

A Lorentz transformation with limiting speed v, parameter b (0 < b < 1) and factor gam = 1/√(1 − b²) preserves the growth rules and turns a flat interface into a miscut one; this is taken as given. The flat interface has time tt = gam·(t − b·x/v), position xx = gam·(x − b·v·t) and depth Rz·tt. The miscut interface therefore has depth z = Rz·gam·(t − b·x/v).
-/

open Real

namespace OxidationRateOfAMiscutSilicon

/-- The change of variables from (t, x) to (tt, xx) preserves the interval formed with the edge speed v: v²·tt² − xx² = v²·t² − x². -/
theorem lorentz_transformation_preserves_interval (v t x b gam tt xx : ℝ) (hv : 0 < v) (ht : 0 < t) (hb : 0 < b) (hne : √(1 - b ^ 2) ≠ 0)
    (egam : gam = 1 / √(1 - b ^ 2)) (ett : tt = gam * (t - b * x / v))
    (exx : xx = gam * (x - b * v * t)) :
    v ^ 2 * tt ^ 2 - xx ^ 2 = v ^ 2 * t ^ 2 - x ^ 2 := by
  subst exx ett egam
  grind

/-- The time derivative of the depth z = Rz·gam·(t − b·x/v) at fixed x, which is the oxidation rate R, equals gam·Rz. -/
theorem oxidation_rate_eq_gamma_mul_flat_rate (v t Rz x b gam : ℝ) (hv : 0 < v) (ht : 0 < t) (hRz : 0 < Rz) (hb : 0 < b)
    (hne : √(1 - b ^ 2) ≠ 0) (egam : gam = 1 / √(1 - b ^ 2)) :
    deriv (fun t ↦ Rz * (1 / √(1 - b ^ 2) * (t - b * x / v))) t = gam * Rz := by
  subst egam
  have hder : HasDerivAt (fun t ↦ Rz * (1 / √(1 - b ^ 2) * (t - b * x / v))) _ t :=
    (((hasDerivAt_id' _).sub_const (b * x / v)).const_mul (1 / √(1 - b ^ 2))).const_mul Rz
  rw [hder.deriv]
  ring

/-- Minus the x derivative of the depth z = Rz·gam·(t − b·x/v) at fixed t, which is the miscut slope tan θ, equals gam·b·Rz/v. -/
theorem miscut_slope_of_transformed_depth (v t Rz x b gam : ℝ) (hv : 0 < v) (ht : 0 < t) (hRz : 0 < Rz) (hb : 0 < b)
    (hne : √(1 - b ^ 2) ≠ 0) (egam : gam = 1 / √(1 - b ^ 2)) :
    -deriv (fun x ↦ Rz * (1 / √(1 - b ^ 2) * (t - b * x / v))) x = gam * b * Rz / v := by
  subst egam
  have hder : HasDerivAt (fun x ↦ Rz * (1 / √(1 - b ^ 2) * (t - b * x / v))) _ x :=
    (((((hasDerivAt_id' _).const_mul b).div_const v).const_sub t).const_mul (1 / √(1 - b ^ 2))).const_mul Rz
  rw [hder.deriv]
  ring

/-- The depth z = Rz·gam·(t − b·x/v) satisfies (∂z/∂t)² − v²(∂z/∂x)² = Rz². In terms of the oxidation rate and the miscut, this reads R² − v² tan²θ = Rz². -/
theorem rate_sq_sub_step_flow_rate_sq_eq_flat_rate_sq (v t Rz x b : ℝ) (hv : 0 < v) (ht : 0 < t) (hRz : 0 < Rz) (hb : 0 < b)
    (hne : √(1 - b ^ 2) ≠ 0) :
    (deriv (fun t ↦ Rz * (1 / √(1 - b ^ 2) * (t - b * x / v))) t) ^ 2 - v ^ 2 * (deriv (fun x ↦ Rz * (1 / √(1 - b ^ 2) * (t - b * x / v))) x) ^ 2 = Rz ^ 2 := by
  have hder1 : HasDerivAt (fun t ↦ Rz * (1 / √(1 - b ^ 2) * (t - b * x / v))) _ t :=
    (((hasDerivAt_id' _).sub_const (b * x / v)).const_mul (1 / √(1 - b ^ 2))).const_mul Rz
  have hder2 : HasDerivAt (fun x ↦ Rz * (1 / √(1 - b ^ 2) * (t - b * x / v))) _ x :=
    (((((hasDerivAt_id' _).const_mul b).div_const v).const_sub t).const_mul (1 / √(1 - b ^ 2))).const_mul Rz
  rw [hder1.deriv, hder2.deriv]
  grind

end OxidationRateOfAMiscutSilicon
